import Mathlib

/-!
# Input Switching in Three-Input Majority and XOR Gates

Two logic gates with three inputs and no delay are considered. The first is a majority gate, whose output is 1 when at least two inputs are 1. For input values b1, b2, b3, each 0 or 1, its output is the polynomial b1·b2 + b2·b3 + b3·b1 − 2·b1·b2·b3. The theorem on this gate sets b1 to 1 and to 0 and keeps b2 and b3 as symbols.

The second is an XOR gate whose inputs change only at common clock edges. At each edge, inputs 1, 2 and 3 toggle independently of each other with probabilities q1, q2 and q3. The output toggles when an odd number of inputs toggle.
-/

open Real

namespace InputSwitchingInThreeInputMajority

/-- The majority gate's output with the first input at 1, minus its output with the first input at 0, is b2 + b3 − 2·b2·b3. For input values 0 and 1, this is the exclusive OR of the other two inputs. -/
theorem majority_output_difference_eq_xor_of_other_inputs (b2 b3 : ℝ) :
    1 * b2 + b2 * b3 + b3 * 1 - 2 * 1 * b2 * b3 - (0 * b2 + b2 * b3 + b3 * 0 - 2 * 0 * b2 * b3) = b2 + b3 - 2 * b2 * b3 := by
  ring

/-- The probability that exactly one or all three inputs of the XOR gate toggle at a clock edge equals (1 − (1 − 2·q1)·(1 − 2·q2)·(1 − 2·q3))/2. -/
theorem odd_toggle_probability_eq_product_form (q1 q2 q3 : ℝ) (hq1 : 0 < q1) (hq2 : 0 < q2) (hq3 : 0 < q3) :
    q1 * (1 - q2) * (1 - q3) + q2 * (1 - q1) * (1 - q3) + q3 * (1 - q1) * (1 - q2) + q1 * q2 * q3 = (1 - (1 - 2 * q1) * (1 - 2 * q2) * (1 - 2 * q3)) / 2 := by
  ring

/-- The probabilities of exactly two and of all three inputs toggling at a clock edge add up to q1·q2 + q2·q3 + q3·q1 − 2·q1·q2·q3. -/
theorem probability_at_least_two_inputs_toggle (q1 q2 q3 : ℝ) (hq1 : 0 < q1) (hq2 : 0 < q2) (hq3 : 0 < q3) :
    q1 * q2 * (1 - q3) + q2 * q3 * (1 - q1) + q3 * q1 * (1 - q2) + q1 * q2 * q3 = q1 * q2 + q2 * q3 + q3 * q1 - 2 * q1 * q2 * q3 := by
  ring

/-- The sum of the three input toggle probabilities, minus the toggle probability of the XOR output, is twice the probability that at least two inputs toggle at the same clock edge. -/
theorem input_toggle_sum_sub_xor_output_toggle_probability (q1 q2 q3 : ℝ) (hq1 : 0 < q1) (hq2 : 0 < q2) (hq3 : 0 < q3) :
    q1 + q2 + q3 - (1 - (1 - 2 * q1) * (1 - 2 * q2) * (1 - 2 * q3)) / 2 = 2 * (q1 * q2 + q2 * q3 + q3 * q1 - 2 * q1 * q2 * q3) := by
  ring

end InputSwitchingInThreeInputMajority
